import Mathlib

/-!
# Diffusion of a dissociating weak acid through a liquid film

A weak acid HA enters water from a gas and crosses a stagnant liquid film in steady state, partly as H⁺ and A⁻. The solution is dilute and ideal, and the ions are equal in concentration and in flux. Dpos and Dneg are the diffusion coefficients of H⁺ and A⁻, and D± = 2·Dpos·Dneg/(Dpos + Dneg) is that of the ion pair.

For the profile in the film, dissociation is at equilibrium and the bulk liquid holds no acid. There z is the distance from the bulk edge divided by the film thickness, so z = 1 at the gas–liquid interface. The parameter b is (D±/D_HA)·√(Kₐ/Cᵢ), with D_HA the diffusion coefficient of undissociated HA, Cᵢ its concentration at the interface and Kₐ the acid constant.
-/

open Real

namespace DiffusionOfADissociatingWeakAcid

/-- The diffusion coefficient of H⁺, multiplied by the field correction 1 − (Dpos − Dneg)/(Dpos + Dneg), equals the harmonic mean of the two ion diffusion coefficients. -/
theorem cation_coefficient_in_field_eq_harmonic_mean (Dpos Dneg : ℝ) (hDpos : 0 < Dpos) (hDneg : 0 < Dneg) :
    Dpos * (1 - (Dpos - Dneg) / (Dpos + Dneg)) = 2 * Dpos * Dneg / (Dpos + Dneg) := by
  field_simp
  ring

/-- The diffusion coefficient of A⁻, multiplied by the field correction 1 + (Dpos − Dneg)/(Dpos + Dneg), equals the same harmonic mean. -/
theorem anion_coefficient_in_field_eq_harmonic_mean (Dpos Dneg : ℝ) (hDpos : 0 < Dpos) (hDneg : 0 < Dneg) :
    Dneg * (1 + (Dpos - Dneg) / (Dpos + Dneg)) = 2 * Dpos * Dneg / (Dpos + Dneg) := by
  field_simp
  ring

/-- Let the square root of the undissociated concentration relative to its interface value follow the profile (−b + √(b² + 4(1 + b)z))/2. Then the ionic share of the flux, b/(1 + b) times the derivative of this profile with respect to z, is b/√(b² + 4(1 + b)z) for positive b and z. -/
theorem ionic_flux_share_from_profile_slope (b z : ℝ) (hb : 0 < b) (hz : 0 < z) :
    b * deriv (fun z ↦ ((-b) + √(b ^ 2 + 4 * (1 + b) * z)) / 2) z / (1 + b) = b / √(b ^ 2 + 4 * (1 + b) * z) := by
  have hder : HasDerivAt (fun z ↦ ((-b) + √(b ^ 2 + 4 * (1 + b) * z)) / 2) _ z :=
    (((((hasDerivAt_id' _).const_mul (4 * (1 + b))).const_add (b ^ 2)).sqrt (by positivity)).const_add (-b)).div_const 2
  rw [hder.deriv]
  field_simp
  ring

end DiffusionOfADissociatingWeakAcid
